import Mathlib

/-!
# Embryo energy of a silicide in a composition gradient

A cubic crystalline silicide embryo forms in an amorphous Ti–Si layer whose atomic fraction of Si, c, varies linearly with the coordinate x. Two cube faces are normal to x, and the cube is centred where c = c₀. Each slice keeps its local composition, both phases have the same atomic density, and there is no strain energy. The Gibbs energy per volume, crystal minus amorphous phase, is −ds + qs·(c − c₀)²/2. Here ds is the driving force at c₀ and qs the excess curvature. Gs is the gradient dc/dx, and ss is the interfacial energy per area, equal on all faces. The half side of the cube is ss·u/ds, so u is the scaled half side. The pure number k stands for qs·Gs²·ss²/ds³. The scaled embryo energy is Φ(u) = 24u² − 8u³ + 4ku⁵/3, in units of ss³/ds².
-/

open Real

namespace EmbryoEnergyOfASilicideIn

/-- The energy of a centred cubic embryo with half side ss·u/ds equals ss³/ds² times the scaled energy Φ(u), with k written out as qs·Gs²·ss²/ds³. -/
theorem embryo_energy_eq_scale_mul_scaled_energy (u ss ds qs Gs : ℝ) (hu : 0 < u) (hss : 0 < ss) (hds : 0 < ds) (hqs : 0 < qs)
    (hGs : 0 < Gs) :
    24 * ss * (ss * u / ds) ^ 2 - 8 * ds * (ss * u / ds) ^ 3 + 4 * qs * Gs ^ 2 * (ss * u / ds) ^ 5 / 3 = ss ^ 3 / ds ^ 2 * (24 * u ^ 2 - 8 * u ^ 3 + 4 * (qs * Gs ^ 2 * ss ^ 2 / ds ^ 3) * u ^ 5 / 3) := by
  field_simp

/-- At the scaled half side u = √(6/(5k)), the slope of the scaled energy divided by u, Φ′(u)/u = 48 − 24u + 20ku³/3, equals 48 − 16√(6/(5k)). -/
theorem scaled_slope_div_u_at_sqrt_six_div_five_k (k : ℝ) (hk : 0 < k) :
    48 - 24 * √(6 / (5 * k)) + 20 * k * (√(6 / (5 * k))) ^ 3 / 3 = 48 - 16 * √(6 / (5 * k)) := by
  grind

/-- At the scaled half side u = √(2/k), the scaled energy divided by u², Φ(u)/u² = 24 − 8u + 4ku³/3, equals 24 − 16√(2/k)/3. -/
theorem scaled_energy_div_u_sq_at_sqrt_two_div_k (k : ℝ) (hk : 0 < k) :
    24 - 8 * √(2 / k) + 4 * k * (√(2 / k)) ^ 3 / 3 = 24 - 16 * √(2 / k) / 3 := by
  grind

end EmbryoEnergyOfASilicideIn
